import Mathlib

/-!
# Ion dechannelling and direct scattering by dislocation loops

A He⁺ beam aligned with a crystal axis splits into a random fraction χ_R and a channelled fraction 1 − χ_R; ions never return into channels. Dislocation loops store extra atoms at density n_D in a host of density N, with dechannelling cross-section σ_D per stored atom. Channelled ions backscatter at f·n_D/N times the random rate, so the normalised yield is χ_D = χ_R + (1 − χ_R)·f·n_D/N.

The first theorem takes a special case: the host does not dechannel, and σ_D·n_D = a·x grows linearly with depth x, with slope a. Here q is the constant yield of the defect-free crystal, equal to χ_R at the surface.

In the second theorem, q is χ_R at the depth considered, u is the direct-scattering factor f, and v is n_D/N.
-/

open Real

namespace IonDechannellingAndDirectScatteringBy

/-- For positive x, a and q, the random fraction χ_R = 1 − (1 − q)·exp(−a·x²/2) has a derivative with respect to depth x equal to the channelled fraction (1 − q)·exp(−a·x²/2) times the dechannelling probability per unit depth a·x. -/
theorem random_fraction_derivative_for_linear_defect_profile (x a q : ℝ) (hx : 0 < x) (ha : 0 < a) (hq : 0 < q) :
    deriv (fun x ↦ 1 - (1 - q) * exp ((-a) * x ^ 2 / 2)) x = (1 - q) * exp ((-a) * x ^ 2 / 2) * a * x := by
  have hder : HasDerivAt (fun x ↦ 1 - (1 - q) * exp ((-a) * x ^ 2 / 2)) _ x :=
    (((((hasDerivAt_id' _).fun_pow 2).const_mul (-a)).div_const 2).exp.const_mul (1 - q)).const_sub 1
  rw [hder.deriv]
  ring

/-- For positive q, u and v with u·(1 − q) ≠ 0, the excess of the yield χ_D = q + (1 − q)·u·v over the random fraction q, divided by u·(1 − q), equals the relative density of stored atoms v. -/
theorem relative_defect_density_from_direct_scattering (q u v : ℝ) (hq : 0 < q) (hu : 0 < u) (hv : 0 < v) (hne : u * (1 - q) ≠ 0) :
    (q + (1 - q) * u * v - q) / (u * (1 - q)) = v := by
  grind

end IonDechannellingAndDirectScatteringBy
